import Mathlib

/-!
# Density of states and the elastic collision term for electrons in subbands

Electrons move freely in a plane, in isotropic subbands that need not be parabolic, with two spin states and one valley. They scatter elastically from static disorder, with equal forward and reverse rates.

In the first theorem, kk is the in-plane wave number, en the energy above the subband edge, and al the nonparabolicity coefficient of the example band en·(1 + al·en) = kk²/2, in units where ħ and the band-edge mass are 1. Thus en = (√(1 + 2·al·kk²) − 1)/(2·al), and its derivative with respect to kk is the speed. The number of states per unit area below en, counting both spins, is kk²/(2π) = en·(1 + al·en)/π.

In the second theorem, fa and fb are the occupations of two states connected by scattering in the Boltzmann equation, and 1 − fa and 1 − fb are their Pauli blocking factors.
-/

open Real

namespace DensityOfStatesAndTheElastic

/-- For the example band with al > 0, at a wave number kk > 0 where the speed is nonzero, the density of states, the derivative of en·(1 + al·en)/π with respect to en at the energy belonging to kk, equals kk divided by π times the speed. -/
theorem nonparabolic_density_of_states_eq_wave_number_div_pi_speed (kk al : ℝ) (hkk : 0 < kk) (hal : 0 < al)
    (hne : π * deriv (fun kk ↦ (√(1 + 2 * al * kk ^ 2) - 1) / (2 * al)) kk ≠ 0) :
    deriv (fun en ↦ en * (1 + al * en) / π) ((√(1 + 2 * al * kk ^ 2) - 1) / (2 * al)) = kk / (π * deriv (fun kk ↦ (√(1 + 2 * al * kk ^ 2) - 1) / (2 * al)) kk) := by
  have hder1 : HasDerivAt (fun en ↦ en * (1 + al * en) / π) _ ((√(1 + 2 * al * kk ^ 2) - 1) / (2 * al)) :=
    ((hasDerivAt_id' _).fun_mul (((hasDerivAt_id' _).const_mul al).const_add 1)).div_const π
  have hder2 : HasDerivAt (fun kk ↦ (√(1 + 2 * al * kk ^ 2) - 1) / (2 * al)) _ kk :=
    ((((((hasDerivAt_id' _).fun_pow 2).const_mul (2 * al)).const_add 1).sqrt (by positivity)).sub_const 1).div_const (2 * al)
  rw [hder1.deriv, hder2.deriv]
  field_simp
  ring

/-- For positive occupations fa and fb, the occupation factor for scattering in, fb·(1 − fa), minus that for scattering out, fa·(1 − fb), equals fb − fa. -/
theorem pauli_blocking_products_cancel (fa fb : ℝ) (hfa : 0 < fa) (hfb : 0 < fb) :
    fb * (1 - fa) - fa * (1 - fb) = fb - fa := by
  ring

end DensityOfStatesAndTheElastic
